import Mathlib

/-!
# Spin-pairing energy of a partly filled shell

Ne electrons occupy a shell of n = 2l+1 orbitals with one common radial function and interact by Coulomb repulsion, without spin–orbit coupling. Means weight all states equally. F0 is the Slater integral F⁰, and G = ΣwₖFᵏ over k = 2,4,…,2l, with wₖ the squared 3j symbol (l,k,l;0,0,0) and superscript k a label. The pair repulsion V has orbital traces tr(V) = n²·F0 and tr(VQ) = n·F0+n²·G, where Q exchanges orbitals. The singlet and triplet pair means εs and εt define the spin-pairing parameter D = (εs−εt)/2. The mean energy at total spin S is the configuration average plus D[⟨S(S+1)⟩−S(S+1)]. Fa is the Slater integral F², except in the p³ and ionisation theorems, where it is the Condon–Shortley parameter F₂ = F²/25 and one-electron energies are omitted. Fb is F⁴. The theorems verify algebraic steps from these premises.
-/

open Real

namespace SpinPairingEnergyOfAPartly

/-- The mean repulsion of a singlet pair, εs = (tr(V) + tr(VQ))/(n(n+1)), equals F0 + nG/(n+1). -/
theorem singlet_pair_mean_repulsion (F0 G n : ℝ) (hF0 : 0 < F0) (hG : 0 < G) (hn : 0 < n) :
    (n ^ 2 * F0 + n * F0 + n ^ 2 * G) / (n * (n + 1)) = F0 + n * G / (n + 1) := by
  field_simp

/-- For n ≠ 1, the mean repulsion of a triplet pair, εt = (tr(V) − tr(VQ))/(n(n−1)), equals F0 − nG/(n−1). -/
theorem triplet_pair_mean_repulsion (F0 G n : ℝ) (hF0 : 0 < F0) (hG : 0 < G) (hn : 0 < n) (hne : n * (n - 1) ≠ 0)
    (hne1 : n - 1 ≠ 0) :
    (n ^ 2 * F0 - n * F0 - n ^ 2 * G) / (n * (n - 1)) = F0 - n * G / (n - 1) := by
  field_simp

/-- Half the difference between the singlet and triplet pair means is D = n²G/(n²−1), which does not contain F0. -/
theorem spin_pairing_parameter_from_pair_means (F0 G n : ℝ) (hF0 : 0 < F0) (hG : 0 < G) (hn : 0 < n) (hne : n - 1 ≠ 0)
    (hne1 : n ^ 2 - 1 ≠ 0) :
    (F0 + n * G / (n + 1) - (F0 - n * G / (n - 1))) / 2 = n ^ 2 * G / (n ^ 2 - 1) := by
  field_simp
  ring

/-- With Fa = F², the two forms of the p-shell parameter D, (15/4)F₂ with F₂ = Fa/25 and (3/20)Fa, are equal. -/
theorem p_shell_pairing_parameter_forms_agree (Fa : ℝ) (hFa : 0 < Fa) :
    15 / 4 * (Fa / 25) = 3 / 20 * Fa := by
  ring

/-- With Fa = F² and Fb = F⁴, the d-shell Racah parameters B = Fa/49 − 5Fb/441 and C = 5Fb/63 satisfy 5B/2 + C = 5(Fa + Fb)/98. -/
theorem d_shell_racah_combination_in_slater_integrals (Fa Fb : ℝ) (hFa : 0 < Fa) (hFb : 0 < Fb) :
    5 / 2 * (Fa / 49 - 5 * Fb / 441) + 5 * Fb / 63 = 5 * (Fa + Fb) / 98 := by
  ring

/-- With the d-shell values n²/(n²−1) = 25/24 and w₂ = w₄ = 2/35, the parameter D equals (5/84)(Fa + Fb), where Fa = F² and Fb = F⁴. -/
theorem d_shell_pairing_parameter_in_slater_integrals (Fa Fb : ℝ) (hFa : 0 < Fa) (hFb : 0 < Fb) :
    25 / 24 * 2 / 35 * (Fa + Fb) = 5 / 84 * (Fa + Fb) := by
  ring

/-- The configuration mean ⟨S(S+1)⟩, written as Ne(Ne+2)/4 minus twice the mean number of singlet pairs for the singlet fraction (n+1)/(2(2n−1)), equals 3Ne(2n−Ne)/(4(2n−1)). -/
theorem configuration_mean_of_total_spin_squared (n Ne : ℝ) (hn : 0 < n) (hNe : 0 < Ne) (hne : 2 * (2 * n - 1) ≠ 0)
    (hne1 : 4 * (2 * n - 1) ≠ 0) :
    Ne * (Ne + 2) / 4 - Ne * (Ne - 1) * (n + 1) / (2 * (2 * n - 1)) = 3 * Ne * (2 * n - Ne) / (4 * (2 * n - 1)) := by
  grind

/-- Weighting εs by the singlet fraction (n+1)/(2(2n−1)) and εt by its complement gives the average repulsion per pair, F0 − nG/(2n−1). -/
theorem configuration_average_pair_repulsion (F0 G n : ℝ) (hF0 : 0 < F0) (hG : 0 < G) (hn : 0 < n) (hne : 2 * (2 * n - 1) ≠ 0)
    (hne1 : n - 1 ≠ 0) (hne2 : 2 * n - 1 ≠ 0) :
    (n + 1) / (2 * (2 * n - 1)) * (F0 + n * G / (n + 1)) + (1 - (n + 1) / (2 * (2 * n - 1))) * (F0 - n * G / (n - 1)) = F0 - n * G / (2 * n - 1) := by
  grind

/-- In p³, with Fa = F₂, removing the quartet state of energy 3F0 − 15Fa from the nine states of spin projection 1/2, whose mean is 3F0 − 5Fa, leaves the mean 3F0 − (15/4)Fa for the eight doublet states. -/
theorem p3_doublet_mean_from_determinants (F0 Fa : ℝ) (hF0 : 0 < F0) (hFa : 0 < Fa) :
    (9 * (3 * F0 - 5 * Fa) - (3 * F0 - 15 * Fa)) / 8 = 3 * F0 - 15 / 4 * Fa := by
  ring

/-- In p³, with Fa = F₂, the configuration average 3(F0 − 3G/5) with G = (2/15)·25Fa, plus the doublet shift 3D/5 with D = (15/4)Fa, equals 3F0 − (15/4)Fa. -/
theorem p3_doublet_mean_from_average_plus_shift (F0 Fa : ℝ) (hF0 : 0 < F0) (hFa : 0 < Fa) :
    3 * (F0 - 3 * (2 / 15 * 25 * Fa) / 5) + 3 / 5 * 15 / 4 * Fa = 3 * F0 - 15 / 4 * Fa := by
  ring

/-- For p² → p¹ between highest-spin terms at fixed radial function, with Fa = F₂ and D = (15/4)Fa, the change −(F0 − 2Fa) in average repulsion plus the spin contribution 4D/5 equals −εt = −(F0 − 5Fa). -/
theorem p2_ionisation_removes_one_triplet_pair_repulsion (F0 Fa : ℝ) (hF0 : 0 < F0) (hFa : 0 < Fa) :
    (-(F0 - 2 * Fa)) + 4 / 5 * 15 / 4 * Fa = -(F0 - 5 * Fa) := by
  ring

/-- For p³ → p² between highest-spin terms at fixed radial function, with Fa = F₂ and D = (15/4)Fa, the change −2(F0 − 2Fa) in average repulsion plus the spin contribution 8D/5 equals −2εt = −2(F0 − 5Fa). -/
theorem p3_ionisation_removes_two_triplet_pair_repulsions (F0 Fa : ℝ) (hF0 : 0 < F0) (hFa : 0 < Fa) :
    (-2) * (F0 - 2 * Fa) + 8 / 5 * 15 / 4 * Fa = (-2) * (F0 - 5 * Fa) := by
  ring

end SpinPairingEnergyOfAPartly
